import Mathlib

/-!
# Discharge of an SRAM bitline by cells with finite output resistance

A bitline of constant capacitance cc in a current-summing SRAM column is precharged to the supply voltage vd. From time zero, ks identical cells each draw the current ic·(1 + V/va), where V is the instantaneous bitline voltage. Here ic is one cell's current extrapolated to V = 0, and va is the voltage that sets its output conductance ic/va. No other current reaches the bitline, and the read ports are assumed to stay in saturation, where this current law holds. Charge balance then reads cc·dV/dtt = −ks·ic·(1 + V/va), with tt the time since the pulse began. The theorems concern the expression Vt = (vd + va)·exp(−ks·ic·tt/(cc·va)) − va for the bitline voltage at time tt. The parameters ks, ic, cc, vd and va are taken as positive real numbers.
-/

open Real

namespace DischargeOfAnSramBitlineBy

/-- At any positive time tt, the exponential expression Vt for the bitline voltage has time derivative −(ks·ic/cc)·(1 + Vt/va), so it satisfies the charge balance equation. -/
theorem bitline_voltage_satisfies_charge_balance (ks ic tt cc vd va Vt : ℝ) (hks : 0 < ks) (hic : 0 < ic) (htt : 0 < tt) (hcc : 0 < cc)
    (hvd : 0 < vd) (hva : 0 < va)
    (eVt : Vt = (vd + va) * exp ((-ks) * ic * tt / (cc * va)) - va) :
    deriv (fun tt ↦ (vd + va) * exp ((-ks) * ic * tt / (cc * va)) - va) tt = (-(ks * ic / cc)) * (1 + Vt / va) := by
  subst eVt
  have hder : HasDerivAt (fun tt ↦ (vd + va) * exp ((-ks) * ic * tt / (cc * va)) - va) _ tt :=
    ((((hasDerivAt_id' _).const_mul ((-ks) * ic)).div_const (cc * va)).exp.const_mul (vd + va)).sub_const va
  rw [hder.deriv]
  field_simp
  ring

/-- At time zero, the exponential expression for the bitline voltage equals the precharge voltage vd. -/
theorem bitline_voltage_starts_at_supply (ks ic cc vd va : ℝ) (hks : 0 < ks) (hic : 0 < ic) (hcc : 0 < cc) (hvd : 0 < vd)
    (hva : 0 < va) :
    (vd + va) * exp ((-ks) * ic * 0 / (cc * va)) - va = vd := by
  norm_num

end DischargeOfAnSramBitlineBy
